import Mathlib

/-!
# Self-energy tail of the half-filled Hubbard model: two-point fit and one-level bath

The half-filled Hubbard model on the Bethe lattice is treated in dynamical mean-field theory with particle-hole symmetry. On the imaginary axis, y(ω) = −ω Im Σ(iω) is c₁ = U²/4 times a weighted average of ω²/(ω² + x²) over self-energy pole energies x. The coefficient c₁ is estimated by the intercept of a straight line in 1/ω² through y at two frequencies, wl and wh.

In the second theorem, us is the interaction U, ts the hopping t, and zs the frequency z, taken real and positive. The chemical potential is U/2, and the hybridization is replaced by t²/z, one bath level at zero energy. The zero-temperature impurity Green function is taken as given: G = z(z² − 9t²)/den, with den = z⁴ − (10t² + U²/4)z² + 9t⁴. Dyson's equation reads Σ = z + U/2 − t²/z − 1/G.
-/

open Real

namespace SelfEnergyTailOfTheHalf

/-- For a single pair of self-energy poles at ±x with x > 0, where y/c₁ = ω²/(ω² + x²), the intercept through two distinct positive frequencies wl and wh, in units of c₁, equals 1 − x⁴/((wl² + x²)(wh² + x²)). -/
theorem two_point_intercept_for_one_pole_pair (x wl wh : ℝ) (hx : 0 < x) (hwl : 0 < wl) (hwh : 0 < wh) (hne : wh ^ 2 - wl ^ 2 ≠ 0) :
    (wh ^ 4 / (wh ^ 2 + x ^ 2) - wl ^ 4 / (wl ^ 2 + x ^ 2)) / (wh ^ 2 - wl ^ 2) = 1 - x ^ 4 / ((wl ^ 2 + x ^ 2) * (wh ^ 2 + x ^ 2)) := by
  field_simp
  ring

/-- For positive U and t and real positive z with z² ≠ 9t², inserting the given Green function of the one-level model into Dyson's equation yields Σ = U/2 + (U²/4)·z/(z² − 9t²). -/
theorem one_level_bath_self_energy_from_dyson_equation (us ts zs den : ℝ) (hus : 0 < us) (hts : 0 < ts) (hzs : 0 < zs)
    (hne : zs * (zs ^ 2 - 9 * ts ^ 2) ≠ 0) (hne1 : zs ^ 2 - 9 * ts ^ 2 ≠ 0)
    (eden : den = zs ^ 4 - (10 * ts ^ 2 + us ^ 2 / 4) * zs ^ 2 + 9 * ts ^ 4) :
    zs + us / 2 - ts ^ 2 / zs - den / (zs * (zs ^ 2 - 9 * ts ^ 2)) = us / 2 + us ^ 2 / 4 * zs / (zs ^ 2 - 9 * ts ^ 2) := by
  subst eden
  grind

end SelfEnergyTailOfTheHalf
